import Mathlib

/-!
# Mobile and trapped hydrogen in a disordered solid

Hydrogen in a disordered solid is either mobile, on sparsely filled transport sites, or held in immobile traps. Each trap holds at most one atom, atoms on different sites do not interact, and mobile and trapped hydrogen are in local equilibrium.

The hydrogen chemical potential is m, and k is the thermal energy (Boltzmann constant times temperature). Transport sites have energy Es and number density Ms, so the concentration of mobile hydrogen is Ms · exp(−(Es − m)/k). A trap has energy w. The energies m, Es and w are positive on a common scale.

When two isotopes with the same site energies are present, l1 and l2 are exp(μ₁/k) and exp(μ₂/k), where μ₁ and μ₂ are their chemical potentials, and q is the trap's Boltzmann factor exp(−w/k).
-/

open Real

namespace MobileAndTrappedHydrogenInA

/-- The derivative of the mobile hydrogen concentration with respect to the chemical potential, at fixed temperature, is that concentration divided by the thermal energy. -/
theorem deriv_mobile_concentration_eq_div_thermal_energy (m k Es Ms : ℝ) (hm : 0 < m) (hk : 0 < k) (hEs : 0 < Es) (hMs : 0 < Ms) :
    deriv (fun m ↦ Ms * exp ((-(Es - m)) / k)) m = Ms * exp ((-(Es - m)) / k) / k := by
  have hder : HasDerivAt (fun m ↦ Ms * exp ((-(Es - m)) / k)) _ m :=
    (((hasDerivAt_id' _).const_sub Es).fun_neg.div_const k).exp.const_mul Ms
  rw [hder.deriv]
  ring

/-- The derivative of a trap's mean occupation with respect to the chemical potential, at fixed temperature, is the probability that the trap is filled times the probability that it is empty, divided by the thermal energy. -/
theorem deriv_trap_occupation_eq_filled_mul_empty_div_thermal_energy (m k w : ℝ) (hm : 0 < m) (hk : 0 < k) (hw : 0 < w) :
    deriv (fun m ↦ 1 / (1 + exp ((w - m) / k))) m = 1 / (1 + exp ((w - m) / k)) * (1 - 1 / (1 + exp ((w - m) / k))) / k := by
  have hder : HasDerivAt (fun m ↦ 1 / (1 + exp ((w - m) / k))) _ m :=
    (hasDerivAt_const _ 1).fun_div ((((hasDerivAt_id' _).const_sub w).div_const k).exp.const_add 1) (by positivity)
  rw [hder.deriv]
  field_simp
  ring

/-- The probability that a trap holds isotope 1 is the fraction l1 / (l1 + l2) times the probability that the trap is filled by either isotope. -/
theorem isotope_occupation_eq_fraction_mul_total_occupation (l1 l2 q : ℝ) (hl1 : 0 < l1) (hl2 : 0 < l2) (hq : 0 < q) :
    l1 * q / (1 + (l1 + l2) * q) = l1 / (l1 + l2) * (1 / (1 + 1 / ((l1 + l2) * q))) := by
  field_simp
  ring

end MobileAndTrappedHydrogenInA
